import Mathlib

/-!
# Random telegraph noise: the same-value probability and the slope of the spin coherence

A trap fills and empties at random, shifting a spin's angular resonance frequency by +v or −v. The shift is a classical Markov process that flips at the constant rate g > 0 in either direction, independently of the spin. Initially both values are equally probable; the spin is prepared independently and evolves without pulses.

In the first theorem, t is a time separation and p = (1 + exp(−2gt))/2 is the probability that the shift has the same value as a time t earlier.

In the second, t is the time since preparation, v > g, and Om = √(v² − g²) is the angular frequency at which the coherence oscillates, so g² + Om² = v². The coherence, the average of exp(−iφ) with φ the time integral of the shift, is then W = exp(−gt)[cos(Om·t) + g·sin(Om·t)/Om]. Both closed forms are taken as given.
-/

open Real

namespace RandomTelegraphNoiseTheSameValue

/-- For g > 0 and t > 0, the probability p = (1 + exp(−2gt))/2 that the shift has the same value as a time t earlier satisfies the rate equation dp/dt = −g·p + g·(1 − p). -/
theorem same_value_probability_satisfies_rate_equation (g t p : ℝ) (hg : 0 < g) (ht : 0 < t) (ep : p = (1 + exp ((-2) * g * t)) / 2) :
    deriv (fun t ↦ (1 + exp ((-2) * g * t)) / 2) t = (-g) * p + g * (1 - p) := by
  subst ep
  have hder : HasDerivAt (fun t ↦ (1 + exp ((-2) * g * t)) / 2) _ t :=
    (((hasDerivAt_id' _).const_mul ((-2) * g)).exp.const_add 1).div_const 2
  rw [hder.deriv]
  ring

/-- For positive g, Om and t, the coherence W = exp(−gt)[cos(Om·t) + g·sin(Om·t)/Om] has the time derivative dW/dt = −((g² + Om²)/Om)·exp(−gt)·sin(Om·t). -/
theorem time_derivative_of_oscillating_coherence (g t Om : ℝ) (hg : 0 < g) (ht : 0 < t) (hOm : 0 < Om) :
    deriv (fun t ↦ exp ((-g) * t) * (cos (Om * t) + g * sin (Om * t) / Om)) t = (-(g ^ 2 + Om ^ 2)) / Om * exp ((-g) * t) * sin (Om * t) := by
  have hder : HasDerivAt (fun t ↦ exp ((-g) * t) * (cos (Om * t) + g * sin (Om * t) / Om)) _ t :=
    ((hasDerivAt_id' _).const_mul (-g)).exp.fun_mul (((hasDerivAt_id' _).const_mul Om).cos.fun_add ((((hasDerivAt_id' _).const_mul Om).sin.const_mul g).div_const Om))
  rw [hder.deriv]
  field_simp
  ring

end RandomTelegraphNoiseTheSameValue
